import Mathlib

/-!
# Bloch acceleration of an electron in a cosine band

Independent electrons of charge −q move without scattering in one band, ε(k) = −2g·cos(k·d), of a chain with lattice period d and nearest-neighbour hopping energy g. Here k is the wave vector, hb is ħ, and the group velocity is (dε/dk)/hb. A uniform field Fs·cos(w·t) acts along the chain, with amplitude Fs, angular frequency w and time t. Its vector potential is A(t) = −(Fs/w)·sin(w·t). The wave vector is taken to follow k + q·A(t)/hb; in this expression k is its initial value. The drive strength is b = q·Fs·d/(hb·w) and the field phase is th = w·t. For a symmetric initial occupation of the band, the current is proportional to sin(b·sin th). In the last theorem, g is instead the hopping energy of an extra, second-neighbour band term. All variables except th are assumed positive.
-/

open Real

namespace BlochAccelerationOfAnElectronIn

/-- Minus the time derivative of the vector potential −(Fs/w)·sin(w·t) is the field Fs·cos(w·t). -/
theorem field_eq_neg_deriv_vector_potential (Fs w t : ℝ) (hFs : 0 < Fs) (hw : 0 < w) (ht : 0 < t) :
    -deriv (fun t ↦ (-Fs) / w * sin (w * t)) t = Fs * cos (w * t) := by
  have hder : HasDerivAt (fun t ↦ (-Fs) / w * sin (w * t)) _ t :=
    ((hasDerivAt_id' _).const_mul w).sin.const_mul ((-Fs) / w)
  rw [hder.deriv]
  field_simp

/-- For the wave vector k + q·A(t)/hb, ħ times its time derivative equals the force −q·Fs·cos(w·t) on the electron. -/
theorem wave_vector_obeys_acceleration_theorem (k hb q Fs w t : ℝ) (hk : 0 < k) (hhb : 0 < hb) (hq : 0 < q) (hFs : 0 < Fs) (hw : 0 < w)
    (ht : 0 < t) :
    hb * deriv (fun t ↦ k + q * ((-Fs) / w * sin (w * t)) / hb) t = (-q) * Fs * cos (w * t) := by
  have hder : HasDerivAt (fun t ↦ k + q * ((-Fs) / w * sin (w * t)) / hb) _ t :=
    (((((hasDerivAt_id' _).const_mul w).sin.const_mul ((-Fs) / w)).const_mul q).div_const hb).const_add k
  rw [hder.deriv]
  field_simp

/-- The wave vector k + q·A(t)/hb times the lattice period equals k·d − b·sin(w·t), where b = q·Fs·d/(hb·w) is the drive strength. -/
theorem wave_vector_times_period_eq_modulated_phase (k d hb q Fs w t : ℝ) (hk : 0 < k) (hd : 0 < d) (hhb : 0 < hb) (hq : 0 < q)
    (hFs : 0 < Fs) (hw : 0 < w) (ht : 0 < t) :
    (k + q * ((-Fs) / w * sin (w * t)) / hb) * d = k * d - q * Fs * d / (hb * w) * sin (w * t) := by
  ring

/-- The group velocity in the band −2g·cos(k·d) is (2g·d/hb)·sin(k·d). -/
theorem group_velocity_of_cosine_band (k d g hb : ℝ) (hk : 0 < k) (hd : 0 < d) (hg : 0 < g) (hhb : 0 < hb) :
    deriv (fun k ↦ (-2) * g * cos (k * d)) k / hb = 2 * g * d / hb * sin (k * d) := by
  have hder : HasDerivAt (fun k ↦ (-2) * g * cos (k * d)) _ k :=
    ((hasDerivAt_id' _).mul_const d).cos.const_mul ((-2) * g)
  rw [hder.deriv]
  ring

/-- The factor sin(b·sin th), which gives the time dependence of the current for a symmetric occupation, changes sign when the field phase advances by π. -/
theorem current_factor_changes_sign_after_half_period (b th : ℝ) (hb : 0 < b) :
    sin (b * sin (th + π)) = -sin (b * sin th) := by
  norm_num

/-- A second-neighbour band term −2g·cos(2k·d) contributes (2·(2g)·d/hb)·sin(2k·d) to the group velocity. This is the nearest-neighbour form with g replaced by 2g and the argument of the sine doubled. -/
theorem group_velocity_of_second_neighbour_term (k d g hb : ℝ) (hk : 0 < k) (hd : 0 < d) (hg : 0 < g) (hhb : 0 < hb) :
    deriv (fun k ↦ (-2) * g * cos (2 * k * d)) k / hb = 2 * (2 * g) * d / hb * sin (2 * k * d) := by
  have hder : HasDerivAt (fun k ↦ (-2) * g * cos (2 * k * d)) _ k :=
    (((hasDerivAt_id' _).const_mul 2).mul_const d).cos.const_mul ((-2) * g)
  rw [hder.deriv]
  ring

end BlochAccelerationOfAnElectronIn
